import Mathlib

/-!
# Two algebraic steps in counting configuration state functions with the Weyl–Paldus formula

N electrons occupy orthonormal spatial orbitals shared by α and β spins. The number D of configuration state functions with total spin S and projection M = S is the number of Slater determinants at M = S minus that at M = S+1.

In the first theorem, p is the number of orbitals, and a = N/2+S and b = N/2−S count the α and β electrons at M = S, so a−b = 2S. With binomial coefficients C,

D = C(p,a)·C(p,b)·[(a+1)(p−b+1) − (p−a)b] / [(a+1)(p−b+1)].

In the second theorem, m is the number of orbitals in a half-filled singlet (N = m, S = 0). There the ratio of D to the number of determinants at M = 0 is r = 4(m+1)/(m+2)², so r/(4/m) = m(m+1)/(m+2)².

These counting relations are taken as given; the theorems are identities between real numbers.
-/

open Real

namespace TwoAlgebraicStepsInCountingConfiguration

/-- For p > 0 and b > 0, the numerator (a+1)(p−b+1) − (p−a)b in the difference of the determinant counts at M = S and M = S+1 equals (p+1)(a−b+1), where a−b+1 is the spin multiplicity 2S+1. -/
theorem determinant_count_difference_numerator_factors (p a b : ℝ) (hp : 0 < p) (hb : 0 < b) :
    (a + 1) * (p - b + 1) - (p - a) * b = (p + 1) * (a - b + 1) := by
  ring

/-- For m > 0, the expression m(m+1)/(m+2)², which is the half-filled singlet ratio r divided by the estimate 4/m, equals 1 − (3m+4)/(m+2)². -/
theorem half_filled_singlet_ratio_relative_to_estimate (m : ℝ) (hm : 0 < m) :
    m * (m + 1) / (m + 2) ^ 2 = 1 - (3 * m + 4) / (m + 2) ^ 2 := by
  field_simp
  ring

end TwoAlgebraicStepsInCountingConfiguration
